import Mathlib

/-!
# Spherical-cap nucleus on a flat wall: shape factor and work of formation

A crystal nucleates from a parent phase as a spherical cap on a flat, rigid wall. Interfaces are sharp and isotropic, without line or elastic energy. Forming a cap of volume V, curved area A and footprint area A_b takes the work W = −dg·V + gam·(A − cw·A_b). Here dg is the free energy released per unit volume crystallised, gam the crystal–parent energy per unit area, and cw = (γ_wall–parent − γ_wall–crystal)/gam the cosine of Young's contact angle. A cap has radius of curvature r and meets the wall at an angle, measured through the crystal, with cosine cc. Then A = 2πr²(1−cc) and A_b = πr²(1−cc²). The shape factor fc = (2−3cc+cc³)/4 is the cap's fraction of the full sphere's volume, and fw is its value at cc = cw. The variable x is r divided by the critical radius 2·gam/dg.
-/

open Real

namespace SphericalCapNucleusOnAFlat

/-- The shape factor (2 − 3cc + cc³)/4 equals (2 + cc)(1 − cc)²/4. -/
theorem shape_factor_factorization (cc fc : ℝ) (efc : fc = (2 - 3 * cc + cc ^ 3) / 4) :
    fc = (2 + cc) * (1 - cc) ^ 2 / 4 := by
  subst efc
  ring

/-- With height h = r(1 − cc) and squared footprint radius a² = r²(1 − cc²), the cap volume πh(3a² + h²)/6 equals the sphere volume 4πr³/3 times the shape factor fc. -/
theorem cap_volume_eq_sphere_volume_mul_shape_factor (r cc fc : ℝ) (hr : 0 < r) (efc : fc = (2 - 3 * cc + cc ^ 3) / 4) :
    π * r * (1 - cc) * (3 * r ^ 2 * (1 - cc ^ 2) + r ^ 2 * (1 - cc) ^ 2) / 6 = 4 * π * r ^ 3 * fc / 3 := by
  subst efc
  ring

/-- For a cap at Young's angle with radius of curvature 2·gam·x/dg, the volume and interface terms of the work add up to the homogeneous barrier 16π·gam³/(3dg²) times the shape factor (2 + cw)(1 − cw)²/4 times the profile 3x² − 2x³. -/
theorem cap_work_at_young_angle_in_reduced_radius (gam dg x cw : ℝ) (hgam : 0 < gam) (hdg : 0 < dg) (hx : 0 < x) :
    (-dg) * 4 * π * (2 * gam * x / dg) ^ 3 * ((2 - 3 * cw + cw ^ 3) / 4) / 3 + gam * π * (2 * gam * x / dg) ^ 2 * (2 * (1 - cw) - cw * (1 - cw ^ 2)) = 16 * π * gam ^ 3 / (3 * dg ^ 2) * (2 + cw) * (1 - cw) ^ 2 / 4 * (3 * x ^ 2 - 2 * x ^ 3) := by
  field_simp
  ring

/-- Expanded about the critical radius x = 1, the work profile 3x² − 2x³ equals 1 − 3(x − 1)² − 2(x − 1)³. -/
theorem work_profile_expanded_about_critical_radius (x : ℝ) (hx : 0 < x) :
    3 * x ^ 2 - 2 * x ^ 3 = 1 - 3 * (x - 1) ^ 2 - 2 * (x - 1) ^ 3 := by
  ring

/-- At Young's angle, the square of the cap-to-sphere ratio of curved areas, (1 − cw)/2, divided by the shape factor fw equals 1/(2 + cw), provided fw and 2 + cw are nonzero. -/
theorem squared_area_ratio_div_shape_factor (cw fw : ℝ) (hne : 4 * fw ≠ 0) (hne1 : 2 + cw ≠ 0) (efw : fw = (2 - 3 * cw + cw ^ 3) / 4) :
    (1 - cw) ^ 2 / (4 * fw) = 1 / (2 + cw) := by
  subst efw
  grind

end SphericalCapNucleusOnAFlat
